import Mathlib

/-!
# Electron flow past a planar impurity sheet and its viscous friction

A planar impurity sheet moves with small velocity v along its normal z through an electron gas of background density n. The ground-state density is assumed to be n₀(z) = n(1 + B·exp(−|z|/a)), with impurity strength B and decay length a. The theorems take z, a, B, n and v positive and write nz for n₀(z). To first order in v, the electron velocity is u(z) = v(1 − n/n₀(z)), written uz. Primes denote derivatives with respect to z.

The exchange-correlation friction coefficient per unit area is the viscous dissipation divided by v², Q₂ = ∫ μ·(u′)²/v² dz, with assumed viscosity μ = γħn₀ and γ a positive constant. In terms of the relative excess density s = B·exp(−|z|/a), it becomes Q₂ = (2γħn/a) ∫ s/(1 + s)³ ds, with s running from 0 to B.
-/

open Real

namespace ElectronFlowPastAPlanarImpurity

/-- For z > 0, the electron velocity u = v(1 − n/n₀) and the exponential density profile n₀ satisfy the first-order continuity equation n₀u′ + u·n₀′ = v·n₀′. -/
theorem flow_satisfies_continuity_equation (z a B n v nz uz : ℝ) (hz : 0 < z) (ha : 0 < a) (hB : 0 < B) (hn : 0 < n) (hv : 0 < v)
    (enz : nz = n * (1 + B * exp ((-z) / a))) (euz : uz = v * (1 - n / nz)) :
    nz * deriv (fun z ↦ v * (1 - n / (n * (1 + B * exp ((-z) / a))))) z + uz * deriv (fun z ↦ n * (1 + B * exp ((-z) / a))) z = v * deriv (fun z ↦ n * (1 + B * exp ((-z) / a))) z := by
  subst euz enz
  have hder1 : HasDerivAt (fun z ↦ v * (1 - n / (n * (1 + B * exp ((-z) / a))))) _ z :=
    (((hasDerivAt_const _ n).fun_div (((((hasDerivAt_id' _).fun_neg.div_const a).exp.const_mul B).const_add 1).const_mul n) (by positivity)).const_sub 1).const_mul v
  have hder2 : HasDerivAt (fun z ↦ n * (1 + B * exp ((-z) / a))) _ z :=
    ((((hasDerivAt_id' _).fun_neg.div_const a).exp.const_mul B).const_add 1).const_mul n
  rw [hder1.deriv, hder2.deriv]
  field_simp
  ring

/-- For z > 0, the squared gradient of the electron velocity divided by v² is (u′)²/v² = (n/n₀)²·(n₀′/n₀)². -/
theorem squared_velocity_gradient_from_density_gradient (z a B n v nz : ℝ) (hz : 0 < z) (ha : 0 < a) (hB : 0 < B) (hn : 0 < n) (hv : 0 < v)
    (enz : nz = n * (1 + B * exp ((-z) / a))) :
    (deriv (fun z ↦ v * (1 - n / (n * (1 + B * exp ((-z) / a))))) z) ^ 2 / v ^ 2 = (n / nz) ^ 2 * (deriv (fun z ↦ n * (1 + B * exp ((-z) / a))) z / nz) ^ 2 := by
  subst enz
  have hder1 : HasDerivAt (fun z ↦ v * (1 - n / (n * (1 + B * exp ((-z) / a))))) _ z :=
    (((hasDerivAt_const _ n).fun_div (((((hasDerivAt_id' _).fun_neg.div_const a).exp.const_mul B).const_add 1).const_mul n) (by positivity)).const_sub 1).const_mul v
  have hder2 : HasDerivAt (fun z ↦ n * (1 + B * exp ((-z) / a))) _ z :=
    ((((hasDerivAt_id' _).fun_neg.div_const a).exp.const_mul B).const_add 1).const_mul n
  rw [hder1.deriv, hder2.deriv]
  field_simp
  ring

/-- For s > 0, the derivative of s²/(2(1 + s)²) with respect to s is s/(1 + s)³, the integrand of the friction coefficient in terms of the relative excess density. -/
theorem antiderivative_of_friction_integrand (s : ℝ) (hs : 0 < s) :
    deriv (fun s ↦ s ^ 2 / (2 * (1 + s) ^ 2)) s = s / (1 + s) ^ 3 := by
  have hder : HasDerivAt (fun s ↦ s ^ 2 / (2 * (1 + s) ^ 2)) _ s :=
    ((hasDerivAt_id' _).fun_pow 2).fun_div ((((hasDerivAt_id' _).const_add 1).fun_pow 2).const_mul 2) (by positivity)
  rw [hder.deriv]
  field_simp
  ring

end ElectronFlowPastAPlanarImpurity
